import Mathlib

/-!
# Volume fluctuations under a Berendsen barostat with a viscous pressure response

A thermostatted liquid of compressibility κ is coupled to a Berendsen barostat with time constant ta. To first order, the volume strain x obeys ta·dx/dt = −x + κΠ. The pressure Π consists of noise, exponentially correlated with correlation time tb, and a viscous response to the past strain rate with the same exponential memory. The viscous time is td = κζ, where ζ is the Green–Kubo bulk viscosity. All three times are positive.

The variable u > 0 is a rate that stands for d/dt (the Laplace variable). In the equation for x, the barostat and the elastic pressure give the factor 1 + ta·u, and the viscous memory adds td·u/(1 + tb·u). In this model the stationary volume variance divided by its isothermal–isobaric (NPT) value is td/(ta + tb + td); this expression is taken as given.
-/

open Real

namespace VolumeFluctuationsUnderABerendsenBarostat

/-- Multiplying the strain's factor 1 + ta·u + td·u/(1 + tb·u) by 1 + tb·u gives ta·tb·u² + (ta + tb + td)·u + 1, the characteristic polynomial of a damped oscillator. -/
theorem strain_factor_with_memory_gives_quadratic (u ta tb td : ℝ) (hu : 0 < u) (hta : 0 < ta) (htb : 0 < tb) (htd : 0 < td) :
    (1 + tb * u) * (1 + ta * u + td * u / (1 + tb * u)) = ta * tb * u ^ 2 + (ta + tb + td) * u + 1 := by
  field_simp
  ring

/-- At fixed tb and td, the derivative of the variance ratio td/(ta + tb + td) with respect to the barostat time constant ta is −td/(ta + tb + td)². -/
theorem variance_ratio_deriv_wrt_barostat_time (ta tb td : ℝ) (hta : 0 < ta) (htb : 0 < tb) (htd : 0 < td) :
    deriv (fun ta ↦ td / (ta + tb + td)) ta = (-td) / (ta + tb + td) ^ 2 := by
  have hder : HasDerivAt (fun ta ↦ td / (ta + tb + td)) _ ta :=
    (hasDerivAt_const _ td).fun_div (((hasDerivAt_id' _).add_const tb).add_const td) (by positivity)
  rw [hder.deriv]
  ring

end VolumeFluctuationsUnderABerendsenBarostat
